import Mathlib

/-!
# Critical thickness for self-peeling of a shrunk polymer film on a rigid wafer

An isotropic, linear elastic film bonded to a rigid wafer has shrunk uniformly. It peels steadily along x without applied load, in plane strain (no strain along y). The front advances when the energy released per unit area exceeds the fracture energy Gam.

Ey is Young's modulus, nu Poisson's ratio, Ep = Ey/(1−nu²) the plane-strain modulus. Both em and em0 denote the stress-free linear shrinkage; sg = Ey·em/(1−nu) is the bonded film's biaxial tensile stress, and t a value of sg. ep is the strain along x, measured from the unshrunk state; sxx and syy are the normal stresses along x and y. w is the elastic energy per volume, equal to w0 in the uniform bonded stretch (ep = 0) and w1 in the uniform detached stretch (ep = −sg/Ep). hcs is the critical thickness.
-/

open Real

namespace CriticalThicknessForSelfPeelingOf

/-- Half the sum of the products of the stresses sxx, syy with the elastic strains ep + em0, em0 equals the energy density w = (sxx² + syy² − 2·nu·sxx·syy)/(2·Ey). -/
theorem energy_density_eq_half_stress_times_elastic_strain (Ey sg nu ep em0 Ep sxx syy w : ℝ) (hEy : 0 < Ey) (hsg : 0 < sg) (hnu : 0 < nu)
    (hne : 1 - nu ^ 2 ≠ 0) (eem0 : em0 = (1 - nu) * sg / Ey) (eEp : Ep = Ey / (1 - nu ^ 2))
    (esxx : sxx = sg + Ep * ep) (esyy : syy = sg + nu * Ep * ep)
    (ew : w = (sxx ^ 2 + syy ^ 2 - 2 * nu * sxx * syy) / (2 * Ey)) :
    (sxx * (ep + em0) + syy * em0) / 2 = w := by
  subst ew esyy esxx eEp eem0
  field_simp
  ring

/-- At fixed shrinkage, the derivative of the elastic energy density with respect to the strain ep is the stress sxx = sg + Ep·ep. -/
theorem deriv_energy_density_eq_stress (Ey sg nu ep Ep sxx : ℝ) (hEy : 0 < Ey) (hsg : 0 < sg) (hnu : 0 < nu)
    (hne : 1 - nu ^ 2 ≠ 0) (eEp : Ep = Ey / (1 - nu ^ 2)) (esxx : sxx = sg + Ep * ep) :
    deriv (fun ep ↦ ((sg + Ey / (1 - nu ^ 2) * ep) ^ 2 + (sg + nu * (Ey / (1 - nu ^ 2)) * ep) ^ 2 - 2 * nu * (sg + Ey / (1 - nu ^ 2) * ep) * (sg + nu * (Ey / (1 - nu ^ 2)) * ep)) / (2 * Ey)) ep = sxx := by
  subst esxx eEp
  have hder : HasDerivAt (fun ep ↦ ((sg + Ey / (1 - nu ^ 2) * ep) ^ 2 + (sg + nu * (Ey / (1 - nu ^ 2)) * ep) ^ 2 - 2 * nu * (sg + Ey / (1 - nu ^ 2) * ep) * (sg + nu * (Ey / (1 - nu ^ 2)) * ep)) / (2 * Ey)) _ ep :=
    ((((((hasDerivAt_id' _).const_mul (Ey / (1 - nu ^ 2))).const_add sg).fun_pow 2).fun_add ((((hasDerivAt_id' _).const_mul (nu * (Ey / (1 - nu ^ 2)))).const_add sg).fun_pow 2)).fun_sub (((((hasDerivAt_id' _).const_mul (Ey / (1 - nu ^ 2))).const_add sg).const_mul (2 * nu)).fun_mul (((hasDerivAt_id' _).const_mul (nu * (Ey / (1 - nu ^ 2)))).const_add sg))).div_const (2 * Ey)
  rw [hder.deriv]
  grind

/-- At ep = 0, as in the bonded film, the energy density is w0 = (1 − nu)·sg²/Ey. -/
theorem bonded_energy_density (Ey sg nu w0 : ℝ) (hEy : 0 < Ey) (hsg : 0 < sg) (hnu : 0 < nu) (hne : 1 - nu ^ 2 ≠ 0)
    (ew0 : w0 = ((sg + Ey / (1 - nu ^ 2) * 0) ^ 2 + (sg + nu * (Ey / (1 - nu ^ 2)) * 0) ^ 2 - 2 * nu * (sg + Ey / (1 - nu ^ 2) * 0) * (sg + nu * (Ey / (1 - nu ^ 2)) * 0)) / (2 * Ey)) :
    w0 = (1 - nu) * sg ^ 2 / Ey := by
  subst ew0
  ring

/-- The contraction sg/Ep of the detached film along x equals (1 + nu) times the shrinkage em0. -/
theorem detached_contraction_in_terms_of_shrinkage (Ey sg nu Ep em0 : ℝ) (hEy : 0 < Ey) (hsg : 0 < sg) (hnu : 0 < nu) (hne : 1 - nu ^ 2 ≠ 0)
    (hne1 : Ep ≠ 0) (eEp : Ep = Ey / (1 - nu ^ 2)) (eem0 : em0 = (1 - nu) * sg / Ey) :
    sg / Ep = (1 + nu) * em0 := by
  subst eem0 eEp
  field_simp
  ring

/-- At ep = −sg/Ep, as in the detached film, the stress along y, parallel to the front, is (1 − nu)·sg. -/
theorem detached_stress_along_front (Ey sg nu Ep : ℝ) (hEy : 0 < Ey) (hsg : 0 < sg) (hnu : 0 < nu) (hne : 1 - nu ^ 2 ≠ 0)
    (hne1 : Ep ≠ 0) (eEp : Ep = Ey / (1 - nu ^ 2)) :
    sg + nu * (Ey / (1 - nu ^ 2)) * ((-sg) / Ep) = (1 - nu) * sg := by
  subst eEp
  field_simp
  ring

/-- At ep = −sg/Ep, as in the detached film, the energy density is w1 = (1 − nu)²·sg²/(2·Ey). -/
theorem detached_energy_density (Ey sg nu Ep w1 : ℝ) (hEy : 0 < Ey) (hsg : 0 < sg) (hnu : 0 < nu) (hne : 1 - nu ^ 2 ≠ 0)
    (hne1 : Ep ≠ 0) (eEp : Ep = Ey / (1 - nu ^ 2))
    (ew1 : w1 = ((sg + Ey / (1 - nu ^ 2) * ((-sg) / Ep)) ^ 2 + (sg + nu * (Ey / (1 - nu ^ 2)) * ((-sg) / Ep)) ^ 2 - 2 * nu * (sg + Ey / (1 - nu ^ 2) * ((-sg) / Ep)) * (sg + nu * (Ey / (1 - nu ^ 2)) * ((-sg) / Ep))) / (2 * Ey)) :
    w1 = (1 - nu) ^ 2 * sg ^ 2 / (2 * Ey) := by
  subst ew1 eEp
  field_simp
  ring

/-- The drop in energy density from the bonded to the detached state is the fraction (1 + nu)/2 of the bonded value w0. -/
theorem released_energy_fraction (Ey sg nu w0 Ep w1 : ℝ) (hEy : 0 < Ey) (hsg : 0 < sg) (hnu : 0 < nu)
    (hne : 1 - nu ^ 2 ≠ 0) (hne1 : Ep ≠ 0) (hne2 : w0 ≠ 0)
    (ew0 : w0 = ((sg + Ey / (1 - nu ^ 2) * 0) ^ 2 + (sg + nu * (Ey / (1 - nu ^ 2)) * 0) ^ 2 - 2 * nu * (sg + Ey / (1 - nu ^ 2) * 0) * (sg + nu * (Ey / (1 - nu ^ 2)) * 0)) / (2 * Ey))
    (eEp : Ep = Ey / (1 - nu ^ 2))
    (ew1 : w1 = ((sg + Ey / (1 - nu ^ 2) * ((-sg) / Ep)) ^ 2 + (sg + nu * (Ey / (1 - nu ^ 2)) * ((-sg) / Ep)) ^ 2 - 2 * nu * (sg + Ey / (1 - nu ^ 2) * ((-sg) / Ep)) * (sg + nu * (Ey / (1 - nu ^ 2)) * ((-sg) / Ep))) / (2 * Ey)) :
    (w0 - w1) / w0 = (1 + nu) / 2 := by
  subst ew1 eEp ew0
  grind

/-- At the thickness hcs = 2·Ey·Gam/((1 − nu²)·sg²), the energy released per unit area, (w0 − w1)·hcs, equals the fracture energy Gam. -/
theorem energy_release_at_critical_thickness_eq_fracture_energy (Ey sg Gam nu hcs w0 Ep w1 : ℝ) (hEy : 0 < Ey) (hsg : 0 < sg) (hGam : 0 < Gam)
    (hnu : 0 < nu) (hne : (1 - nu ^ 2) * sg ^ 2 ≠ 0) (hne1 : 1 - nu ^ 2 ≠ 0) (hne2 : Ep ≠ 0)
    (ehcs : hcs = 2 * Ey * Gam / ((1 - nu ^ 2) * sg ^ 2))
    (ew0 : w0 = ((sg + Ey / (1 - nu ^ 2) * 0) ^ 2 + (sg + nu * (Ey / (1 - nu ^ 2)) * 0) ^ 2 - 2 * nu * (sg + Ey / (1 - nu ^ 2) * 0) * (sg + nu * (Ey / (1 - nu ^ 2)) * 0)) / (2 * Ey))
    (eEp : Ep = Ey / (1 - nu ^ 2))
    (ew1 : w1 = ((sg + Ey / (1 - nu ^ 2) * ((-sg) / Ep)) ^ 2 + (sg + nu * (Ey / (1 - nu ^ 2)) * ((-sg) / Ep)) ^ 2 - 2 * nu * (sg + Ey / (1 - nu ^ 2) * ((-sg) / Ep)) * (sg + nu * (Ey / (1 - nu ^ 2)) * ((-sg) / Ep))) / (2 * Ey)) :
    (w0 - w1) * hcs = Gam := by
  subst ew1 eEp ew0 ehcs
  field_simp
  ring

/-- With the stress written as Ey·em/(1 − nu), the critical thickness becomes 2·(1 − nu)·Gam/((1 + nu)·Ey·em²). -/
theorem critical_thickness_in_terms_of_shrinkage (Ey em Gam nu : ℝ) (hEy : 0 < Ey) (hem : 0 < em) (hGam : 0 < Gam) (hnu : 0 < nu)
    (hne : (1 - nu ^ 2) * (Ey * em / (1 - nu)) ^ 2 ≠ 0) (hne1 : 1 - nu ≠ 0) :
    2 * Ey * Gam / ((1 - nu ^ 2) * (Ey * em / (1 - nu)) ^ 2) = 2 * (1 - nu) * Gam / ((1 + nu) * Ey * em ^ 2) := by
  grind

/-- At fixed Ey, nu and Gam, doubling the stress of the bonded film from t to 2·t divides the critical thickness by four. -/
theorem doubling_stress_quarters_critical_thickness (Ey Gam t nu : ℝ) (hEy : 0 < Ey) (hGam : 0 < Gam) (ht : 0 < t) (hnu : 0 < nu)
    (hne : (1 - nu ^ 2) * (2 * t) ^ 2 ≠ 0) (hne1 : (1 - nu ^ 2) * t ^ 2 ≠ 0) :
    2 * Ey * Gam / ((1 - nu ^ 2) * (2 * t) ^ 2) = 2 * Ey * Gam / ((1 - nu ^ 2) * t ^ 2) / 4 := by
  field_simp
  ring

/-- The thickness Gam/w0, at which the energy stored per unit area in the uniform bonded state equals the fracture energy, is (1 + nu)/2 times the critical thickness hcs. -/
theorem thickness_storing_fracture_energy_in_terms_of_critical_thickness (Ey sg Gam nu hcs w0 : ℝ) (hEy : 0 < Ey) (hsg : 0 < sg) (hGam : 0 < Gam) (hnu : 0 < nu)
    (hne : (1 - nu ^ 2) * sg ^ 2 ≠ 0) (hne1 : 1 - nu ^ 2 ≠ 0) (hne2 : w0 ≠ 0)
    (ehcs : hcs = 2 * Ey * Gam / ((1 - nu ^ 2) * sg ^ 2))
    (ew0 : w0 = ((sg + Ey / (1 - nu ^ 2) * 0) ^ 2 + (sg + nu * (Ey / (1 - nu ^ 2)) * 0) ^ 2 - 2 * nu * (sg + Ey / (1 - nu ^ 2) * 0) * (sg + nu * (Ey / (1 - nu ^ 2)) * 0)) / (2 * Ey)) :
    Gam / w0 = (1 + nu) * hcs / 2 := by
  subst ew0 ehcs
  grind

end CriticalThicknessForSelfPeelingOf
